import Mathlib

/-!
# Inverter output overshoot from gate–drain coupling during an input ramp

A complementary inverter's input rises linearly from 0 to the supply voltage Vs in time Tr; t is time since the ramp began. The gate–drain capacitance Cg, summed over both transistors, lifts the output above its rail. Capacitances and resistances are constant and positive.

In the first case, the output has capacitance Cl to fixed potentials, and one transistor conducts to the rail with resistance Rr; uh is the output's displacement from that rail.

In the second, both transistors are off, and Rr is instead a series resistance between the output and an equipotential wire with ground capacitance Cy. Cx is all capacitance remaining at the output, including Cg. The time constant is tauS = Rr·Cx·Cy/(Cx+Cy), and dS is the voltage across Rr, output minus wire. Charge conservation gives the output displacement (Cg·Vs·t/Tr + Cy·dS)/(Cx+Cy).
-/

open Real

namespace InverterOutputOvershootFromGateDrain

/-- With a conducting transistor, the displacement uh = (Rr·Cg·Vs/Tr)·(1 − exp(−t/(Rr·(Cg+Cl)))) satisfies the output node's current balance for the ramp, (Cg+Cl)·d(uh)/dt + uh/Rr = Cg·Vs/Tr. -/
theorem conducting_transistor_response_satisfies_current_balance (Cg Cl Vs Tr t Rr uh : ℝ) (hCg : 0 < Cg) (hCl : 0 < Cl) (hVs : 0 < Vs) (hTr : 0 < Tr)
    (ht : 0 < t) (hRr : 0 < Rr)
    (euh : uh = Rr * Cg * Vs / Tr * (1 - exp ((-t) / (Rr * (Cg + Cl))))) :
    (Cg + Cl) * deriv (fun t ↦ Rr * Cg * Vs / Tr * (1 - exp ((-t) / (Rr * (Cg + Cl))))) t + uh / Rr = Cg * Vs / Tr := by
  subst euh
  have hder : HasDerivAt (fun t ↦ Rr * Cg * Vs / Tr * (1 - exp ((-t) / (Rr * (Cg + Cl))))) _ t :=
    (((hasDerivAt_id' _).fun_neg.div_const (Rr * (Cg + Cl))).exp.const_sub 1).const_mul (Rr * Cg * Vs / Tr)
  rw [hder.deriv]
  field_simp
  ring

/-- The expression for the output displacement with a conducting transistor meets the initial condition of zero displacement at t = 0. -/
theorem conducting_transistor_displacement_starts_at_zero (Cg Cl Vs Tr Rr : ℝ) (hCg : 0 < Cg) (hCl : 0 < Cl) (hVs : 0 < Vs) (hTr : 0 < Tr)
    (hRr : 0 < Rr) :
    Rr * Cg * Vs / Tr * (1 - exp ((-0) / (Rr * (Cg + Cl)))) = 0 := by
  norm_num

/-- With a conducting transistor, the output displacement at t = Tr equals the capacitive-divider value Vs·Cg/(Cg+Cl) times (1 − exp(−x))/x, where x = Tr/(Rr·(Cg+Cl)). -/
theorem conducting_transistor_displacement_at_ramp_end (Cg Cl Vs Tr Rr : ℝ) (hCg : 0 < Cg) (hCl : 0 < Cl) (hVs : 0 < Vs) (hTr : 0 < Tr)
    (hRr : 0 < Rr) :
    Rr * Cg * Vs / Tr * (1 - exp ((-Tr) / (Rr * (Cg + Cl)))) = Vs * Cg / (Cg + Cl) * (1 - exp ((-Tr) / (Rr * (Cg + Cl)))) / (Tr / (Rr * (Cg + Cl))) := by
  field_simp

/-- The voltage across the series resistance, dS = (Cg·Vs·tauS/(Cx·Tr))·(1 − exp(−t/tauS)), satisfies the relaxation equation for the ramp, d(dS)/dt + dS/tauS = Cg·Vs/(Cx·Tr). -/
theorem series_resistor_voltage_satisfies_relaxation_equation (Cg Cx Cy Vs Tr t Rr tauS dS : ℝ) (hCg : 0 < Cg) (hCx : 0 < Cx) (hCy : 0 < Cy)
    (hVs : 0 < Vs) (hTr : 0 < Tr) (ht : 0 < t) (hRr : 0 < Rr)
    (etauS : tauS = Rr * Cx * Cy / (Cx + Cy))
    (edS : dS = Cg * Vs * tauS / (Cx * Tr) * (1 - exp ((-t) / tauS))) :
    deriv (fun t ↦ Cg * Vs * (Rr * Cx * Cy / (Cx + Cy)) / (Cx * Tr) * (1 - exp ((-t) / (Rr * Cx * Cy / (Cx + Cy))))) t + dS / tauS = Cg * Vs / (Cx * Tr) := by
  subst edS etauS
  have hder : HasDerivAt (fun t ↦ Cg * Vs * (Rr * Cx * Cy / (Cx + Cy)) / (Cx * Tr) * (1 - exp ((-t) / (Rr * Cx * Cy / (Cx + Cy))))) _ t :=
    (((hasDerivAt_id' _).fun_neg.div_const (Rr * Cx * Cy / (Cx + Cy))).exp.const_sub 1).const_mul (Cg * Vs * (Rr * Cx * Cy / (Cx + Cy)) / (Cx * Tr))
  rw [hder.deriv]
  field_simp
  ring

/-- The expression for the output displacement with a series resistance meets the initial condition of zero displacement at t = 0. -/
theorem series_resistance_displacement_starts_at_zero (Cg Cx Cy Vs Tr Rr : ℝ) (hCg : 0 < Cg) (hCx : 0 < Cx) (hCy : 0 < Cy) (hVs : 0 < Vs)
    (hTr : 0 < Tr) (hRr : 0 < Rr) :
    (Cg * Vs * 0 / Tr + Cy * (Cg * Vs * (Rr * Cx * Cy / (Cx + Cy)) / (Cx * Tr) * (1 - exp ((-0) / (Rr * Cx * Cy / (Cx + Cy)))))) / (Cx + Cy) = 0 := by
  norm_num

/-- With a series resistance, the output displacement at t = Tr equals the capacitive-divider value Vs·Cg/(Cx+Cy) times 1 + (Cy/Cx)·(1 − exp(−x))/x, where x = Tr/tauS. -/
theorem series_resistance_displacement_at_ramp_end (Cg Cx Cy Vs Tr Rr tauS : ℝ) (hCg : 0 < Cg) (hCx : 0 < Cx) (hCy : 0 < Cy) (hVs : 0 < Vs)
    (hTr : 0 < Tr) (hRr : 0 < Rr) (etauS : tauS = Rr * Cx * Cy / (Cx + Cy)) :
    (Cg * Vs * Tr / Tr + Cy * (Cg * Vs * (Rr * Cx * Cy / (Cx + Cy)) / (Cx * Tr) * (1 - exp ((-Tr) / (Rr * Cx * Cy / (Cx + Cy)))))) / (Cx + Cy) = Vs * Cg / (Cx + Cy) * (1 + Cy / Cx * (1 - exp ((-Tr) / tauS)) / (Tr / tauS)) := by
  subst etauS
  field_simp

end InverterOutputOvershootFromGateDrain
